# A commutator bound on the error of one first-order Trotter step with Hermitian terms

## Definitions and conventions

Units are chosen so that $\hbar=1$. The Hamiltonian is a sum of $m$ terms, numbered from zero as in Lean's `Fin m`: $H_0,\dots,H_{m-1}$. The time $t$ is any real number, of either sign.

Most parts are set in a complex C*-algebra `A` with unit, in which the star is the adjoint. The bounded operators on a complex Hilbert space form one example, and complex $n\times n$ matrices another. For matrices, the opened scope `Matrix.Norms.L2Operator` fixes $\|\cdot\|$ as the operator norm, that is, the largest singular value. Unbounded Hamiltonians are not covered.

```lean
import Mathlib

open Complex
open scoped Matrix.Norms.L2Operator

namespace MultiTermTrotter

noncomputable section

variable {A : Type*} [NormedRing A] [NormedAlgebra ℂ A] [StarRing A] [CStarRing A]
  [StarModule ℂ A] [CompleteSpace A]
```

The evolution generated by $H$ is $U_H(t)=e^{-itH}$.

```lean
/-- The time evolution `exp(-itH)` generated by `H`. -/
def evolve (H : A) (t : ℝ) : A := NormedSpace.exp ((-(I * (t : ℂ))) • H)
```

The commutator is $[X,Y]=XY-YX$.

```lean
/-- The commutator `[X, Y] = XY - YX`. -/
def comm (X Y : A) : A := X * Y - Y * X
```

The tail of term $j$ is the sum of its successors, $T_j=\sum_{k>j}H_k$. The last term has tail $0$.

```lean
/-- The part of the Hamiltonian that comes after term `j`: the sum of `H k` over `k > j`. -/
def tail {m : ℕ} (H : Fin m → A) (j : Fin m) : A := ∑ k with j < k, H k
```

One Trotter step is the ordered product $S(t)=U_{H_0}(t)\,U_{H_1}(t)\cdots U_{H_{m-1}}(t)$. The factor of $H_0$ stands on the left, so it acts on a state last.

```lean
/-- One first-order Trotter step: the ordered product of the evolutions under the single terms. -/
def trotterStep {m : ℕ} (H : Fin m → A) (t : ℝ) : A :=
  (List.ofFn fun j => evolve (H j) t).prod
```

The aim is to bound $\|U_{\sum_j H_j}(t)-S(t)\|$ by commutators. This is an error estimate for a single step at fixed $t$; the Trotter product formula, by contrast, is a statement about the limit of many short steps. For a qubit Hamiltonian with finitely many terms, the bound gives a step length that is short enough to keep the operator-norm error of that one step below a chosen value, with gate errors left out. A longer step may also do, since the bound is only an upper estimate.

## (a) Evolution is unitary

**Task.** Show that $U_H(t)$ is unitary when $H$ is self-adjoint.

**Solution.** Since $H^\dagger=H$ and $t$ is real, $U_H(t)^\dagger=e^{+itH}$. The two exponents commute, so $U_H(t)^\dagger U_H(t)=e^{itH-itH}=1$, and likewise in the other order. Multiplication by a unitary, on either side, therefore leaves the norm unchanged.

The Lean proof writes the evolution as $e^{iK}$ with $K=-tH$ self-adjoint, and Mathlib's `selfAdjoint.expUnitary` supplies the unitarity.

```lean
/-- Evolution under a self-adjoint Hamiltonian is unitary. -/
theorem evolve_mem_unitary {H : A} (hH : IsSelfAdjoint H) (t : ℝ) :
    evolve H t ∈ unitary A := by
  have h : IsSelfAdjoint ((-(t : ℂ)) • H) := by
    rw [isSelfAdjoint_iff, star_smul, hH.star_eq]
    simp
  have key := (selfAdjoint.expUnitary ⟨(-(t : ℂ)) • H, h⟩).2
  have e : evolve H t = NormedSpace.exp (I • ((-(t : ℂ)) • H)) := by
    rw [evolve, smul_smul]
    congr 2
    ring
  rw [e]
  exact key
```

## (b) The Schrödinger equation, on both sides

**Task.** Show that $\frac{d}{dt}U_H(t)=-iH\,U_H(t)=-i\,U_H(t)\,H$.

**Solution.** Differentiate the exponential series term by term:
$$\frac{d}{dt}\sum_{n\ge0}\frac{(-iH)^n t^n}{n!}=\sum_{n\ge1}\frac{(-iH)^n t^{n-1}}{(n-1)!}.$$
One factor $-iH$ can be taken out on the left or on the right. Self-adjointness is not needed. The two halves of the Lean statement are these two forms, and later proofs choose between them with `.1` and `.2`.

```lean
omit [StarRing A] [CStarRing A] [StarModule ℂ A] in
/-- The Schrödinger equation for the evolution, with the Hamiltonian written on the left
or on the right. -/
theorem hasDerivAt_evolve (H : A) (t : ℝ) :
    HasDerivAt (evolve H) (-(I • (H * evolve H t))) t ∧
      HasDerivAt (evolve H) (-(I • (evolve H t * H))) t := by
  have e : evolve H = fun u : ℝ => NormedSpace.exp (u • ((-I) • H)) := by
    funext u
    rw [evolve, ← Complex.coe_smul, smul_smul]
    congr 2
    ring
  rw [e]
  constructor
  · convert hasDerivAt_exp_smul_const' (𝕂 := ℝ) ((-I) • H) t using 1
    simp
  · convert hasDerivAt_exp_smul_const (𝕂 := ℝ) ((-I) • H) t using 1
    simp
```

## (c) From a bound on speed to a bound on distance

**Task.** Let $f$ take values in the algebra and let $b$ be real-valued with $b(0)=0$. Suppose that $\|f'(s)\|\le b'(s)$ for all $s\ge0$. Show that $\|f(t)-f(0)\|\le b(t)$ for $t\ge0$.

**Solution.** For continuous derivatives, which is the case in every use below,
$$\|f(t)-f(0)\|=\Big\|\int_0^t f'(s)\,ds\Big\|\le\int_0^t b'(s)\,ds=b(t).$$
Lean uses a comparison theorem from Mathlib in place of the integral, so it needs only that the derivatives exist.

```lean
omit [StarRing A] [CStarRing A] [StarModule ℂ A] [CompleteSpace A] in
/-- A quantity whose speed is at most `b'` moves, from time `0` to `t`, by at most the
increase of `b`. -/
theorem norm_increment_le {f f' : ℝ → A} {b b' : ℝ → ℝ} {t : ℝ} (ht : 0 ≤ t)
    (hf : ∀ s, HasDerivAt f (f' s) s) (hb : ∀ s, HasDerivAt b (b' s) s) (h0 : b 0 = 0)
    (h : ∀ s, 0 ≤ s → ‖f' s‖ ≤ b' s) : ‖f t - f 0‖ ≤ b t := by
  refine image_norm_le_of_norm_deriv_right_le_deriv_boundary (f := fun s => f s - f 0)
    (f' := f') (a := 0) (b := t) (B := b) (B' := b') ?_ ?_ ?_ hb ?_ ⟨ht, le_rfl⟩
  · exact fun s _ => ((hf s).sub_const (f 0)).continuousAt.continuousWithinAt
  · exact fun s _ => ((hf s).sub_const (f 0)).hasDerivWithinAt
  · simp [h0]
  · exact fun s hs => h s hs.1
```

## (d) Growth of a commutator in time

**Task.** For self-adjoint $X$, any $Y$ and $t\ge0$, show that $\|[U_X(t),Y]\|\le t\,\|[X,Y]\|$.

**Solution.** Let $F(r)=U_X(r)\,Y\,U_X(t-r)$. Then $F(t)=U_X(t)Y$ and $F(0)=YU_X(t)$, so $F(t)-F(0)$ is the commutator sought. By (b), with $X$ placed next to $Y$ in both terms,
$$F'(r)=-i\,U_X(r)XY\,U_X(t-r)+i\,U_X(r)YX\,U_X(t-r)=-i\,U_X(r)\,[X,Y]\,U_X(t-r).$$
By (a) the outer factors do not change the norm, so $\|F'(r)\|=\|[X,Y]\|$. Part (c) with $b(s)=s\|[X,Y]\|$ gives the claim.

In Lean, `congr_deriv` carries the algebra for $F'$, and the two `CStarRing` lemmas remove the unitaries.

```lean
/-- For self-adjoint `X` and `t ≥ 0`, the commutator of `exp(-itX)` with `Y` has norm at most `t
‖[X, Y]‖`. -/
theorem norm_comm_evolve_le {X : A} (hX : IsSelfAdjoint X) (Y : A) {t : ℝ} (ht : 0 ≤ t) :
    ‖comm (evolve X t) Y‖ ≤ t * ‖comm X Y‖ := by
  -- move `Y` through the evolution: differentiate `exp(-irX) Y exp(-i(t-r)X)` in `r`
  have h := norm_increment_le (f := fun r => evolve X r * Y * evolve X (t - r))
    (f' := fun r => -(I • (evolve X r * comm X Y * evolve X (t - r))))
    (b := fun s => s * ‖comm X Y‖) (b' := fun _ => ‖comm X Y‖) ht
    (fun r => (((hasDerivAt_evolve X r).2.mul_const Y).fun_mul
      (HasDerivAt.comp_const_sub t r (hasDerivAt_evolve X (t - r)).1)).congr_deriv (by
        simp only [comm, neg_neg, neg_mul, smul_mul_assoc, mul_smul_comm, mul_sub, sub_mul,
          smul_sub, mul_assoc]
        abel))
    (fun s => ((hasDerivAt_id' s).mul_const _).congr_deriv (one_mul _))
    (zero_mul _)
    (fun r _ => by
      rw [norm_neg, norm_smul, Complex.norm_I, one_mul,
        CStarRing.norm_mul_mem_unitary _ (evolve_mem_unitary hX _),
        CStarRing.norm_mem_unitary_mul _ (evolve_mem_unitary hX _)])
  have e0 : evolve X 0 = 1 := by simp [evolve, NormedSpace.exp_zero]
  simp only [sub_self, sub_zero, e0, mul_one, one_mul] at h
  exact h
```

## (e) Splitting off one term

**Task.** Let $X$ and $Y$ be self-adjoint, $t$ real and $V$ any element of the algebra. Show that
$$\|U_{X+Y}(t)-U_X(t)V\|\le\tfrac{t^2}{2}\|[X,Y]\|+\|U_Y(t)-V\|.$$

**Solution.** Take $t\ge0$ first and let $G(s)=U_{X+Y}(t-s)\,U_X(s)\,U_Y(s)$. This runs from $G(0)=U_{X+Y}(t)$ to $G(t)=U_X(t)U_Y(t)$. By (b),
$$G'(s)=i\,U_{X+Y}(t-s)\big\{(X+Y)U_X(s)-XU_X(s)-U_X(s)Y\big\}U_Y(s).$$
The terms in $X$ cancel, which leaves
$$G'(s)=-i\,U_{X+Y}(t-s)\,[U_X(s),Y]\,U_Y(s).$$
By (a) and (d), $\|G'(s)\|\le s\,\|[X,Y]\|$. Part (c) with $b(s)=\frac{s^2}{2}\|[X,Y]\|$ then gives
$$\|U_X(t)U_Y(t)-U_{X+Y}(t)\|\le\tfrac{t^2}{2}\|[X,Y]\|.$$

For $t<0$, apply this to $-X$, $-Y$ and $-t$. Each evolution is unchanged because $U_{-Z}(-t)=U_Z(t)$, and $[-X,-Y]=[X,Y]$.

To bring in $V$, write
$$U_{X+Y}(t)-U_X(t)V=\big(U_{X+Y}(t)-U_X(t)U_Y(t)\big)+U_X(t)\big(U_Y(t)-V\big)$$
and use the triangle inequality. The unitary $U_X(t)$ drops out of the last norm.

In the Lean proof, `core` is the case of forward times, `two` extends it to all real times, and `e` is the last decomposition.

```lean
/-- For self-adjoint `X` and `Y`, splitting `X` off the Hamiltonian `X + Y`, and replacing the
evolution under `Y` by any `V`, costs at most `t²/2 ‖[X, Y]‖` plus the error of `V`. -/
theorem split_off_term {X Y : A} (hX : IsSelfAdjoint X) (hY : IsSelfAdjoint Y) (t : ℝ) (V : A) :
    ‖evolve (X + Y) t - evolve X t * V‖ ≤
      t ^ 2 / 2 * ‖comm X Y‖ + ‖evolve Y t - V‖ := by
  -- forward times: differentiate `exp(-i(t-s)(X+Y)) exp(-isX) exp(-isY)` in `s`
  have core : ∀ X Y : A, IsSelfAdjoint X → IsSelfAdjoint Y → ∀ t : ℝ, 0 ≤ t →
      ‖evolve X t * evolve Y t - evolve (X + Y) t‖ ≤ t ^ 2 / 2 * ‖comm X Y‖ := by
    intro X Y hX hY t ht
    have h := norm_increment_le
      (f := fun s => evolve (X + Y) (t - s) * (evolve X s * evolve Y s))
      (f' := fun s => -(I • (evolve (X + Y) (t - s) * (comm (evolve X s) Y * evolve Y s))))
      (b := fun s => s * s / 2 * ‖comm X Y‖) (b' := fun s => s * ‖comm X Y‖) ht
      (fun s => ((HasDerivAt.comp_const_sub t s (hasDerivAt_evolve (X + Y) (t - s)).2).fun_mul
        ((hasDerivAt_evolve X s).1.fun_mul (hasDerivAt_evolve Y s).1)).congr_deriv (by
          simp only [comm, neg_neg, neg_mul, mul_neg, smul_mul_assoc, mul_smul_comm, mul_sub,
            sub_mul, mul_add, add_mul, smul_sub, smul_add, mul_assoc]
          abel))
      (fun s => ((((hasDerivAt_id' s).fun_mul (hasDerivAt_id' s)).div_const 2).mul_const
        _).congr_deriv (by ring))
      (by simp)
      (fun s hs => by
        rw [norm_neg, norm_smul, Complex.norm_I, one_mul,
          CStarRing.norm_mem_unitary_mul _ (evolve_mem_unitary (hX.add hY) _),
          CStarRing.norm_mul_mem_unitary _ (evolve_mem_unitary hY _)]
        exact norm_comm_evolve_le hX Y hs)
    have e0 : ∀ Z : A, evolve Z 0 = 1 := fun Z => by simp [evolve, NormedSpace.exp_zero]
    simp only [sub_self, sub_zero, e0, mul_one, one_mul] at h
    rw [pow_two]
    exact h
  -- backward times: reverse the sign of both the time and the Hamiltonian
  have two : ‖evolve (X + Y) t - evolve X t * evolve Y t‖ ≤ t ^ 2 / 2 * ‖comm X Y‖ := by
    rw [norm_sub_rev]
    rcases le_total 0 t with ht | ht
    · exact core X Y hX hY t ht
    · have h := core (-X) (-Y) hX.neg hY.neg (-t) (neg_nonneg.mpr ht)
      have en : ∀ Z : A, evolve (-Z) (-t) = evolve Z t := fun Z => by simp [evolve]
      have ec : comm (-X) (-Y) = comm X Y := by simp [comm]
      have es : -X + -Y = -(X + Y) := by abel
      rw [es, en, en, en, ec, neg_sq] at h
      exact h
  have e : evolve (X + Y) t - evolve X t * V =
      (evolve (X + Y) t - evolve X t * evolve Y t) + evolve X t * (evolve Y t - V) := by
    noncomm_ring
  rw [e]
  refine (norm_add_le _ _).trans ?_
  rw [CStarRing.norm_mem_unitary_mul _ (evolve_mem_unitary hX t)]
  linarith
```

## (f) Any number of terms

**Task.** For self-adjoint $H_0,\dots,H_{m-1}$, show that
$$\|U_{\sum_j H_j}(t)-S(t)\|\le\frac{t^2}{2}\sum_j\|[H_j,T_j]\|.$$

**Solution.** Use induction on $m$. For $m=0$ the Hamiltonian is $0$, both operators are $1$, and both sides vanish.

For $m+1$ terms, apply (e) with $X=H_0$, $Y=T_0=H_1+\dots+H_m$, and $V$ the Trotter step of $H_1,\dots,H_m$. Then $U_X(t)V$ is the full step, and the error is at most $\frac{t^2}{2}\|[H_0,T_0]\|$ plus the error of the step for the remaining $m$ terms. The induction hypothesis bounds the latter by $\frac{t^2}{2}\sum_{j\ge1}\|[H_j,T_j]\|$.

In Lean, `h1` is the splitting and `h2` the induction hypothesis. The facts `t0` and `t1` state that the tails of the shortened list are those of the original one.

```lean
/-- First-order Trotter error for `m` self-adjoint elements of a C*-algebra: at most `t²/2` times
the summed norms of the commutators of each term with the sum of its successors. -/
theorem trotter_error_cstar {m : ℕ} (H : Fin m → A) (hH : ∀ j, IsSelfAdjoint (H j)) (t : ℝ) :
    ‖evolve (∑ j, H j) t - trotterStep H t‖ ≤
      t ^ 2 / 2 * ∑ j, ‖comm (H j) (tail H j)‖ := by
  induction m with
  | zero => simp [trotterStep, evolve, NormedSpace.exp_zero]
  | succ m ih =>
    have hs : IsSelfAdjoint (∑ j : Fin m, H j.succ) := by
      rw [isSelfAdjoint_iff, star_sum]
      exact Finset.sum_congr rfl fun j _ => hH j.succ
    -- split off the first term, then treat the remaining ones by induction
    have h1 := split_off_term (hH 0) hs t (trotterStep (fun j : Fin m => H j.succ) t)
    have h2 := ih (fun j => H j.succ) (fun j => hH j.succ)
    have e : trotterStep H t = evolve (H 0) t * trotterStep (fun j : Fin m => H j.succ) t := by
      simp [trotterStep, List.ofFn_succ]
    have t0 : tail H 0 = ∑ j : Fin m, H j.succ := by
      rw [tail, Finset.sum_filter, Fin.sum_univ_succ]
      simp [Fin.succ_pos]
    have t1 : ∀ j : Fin m, tail H j.succ = tail (fun k : Fin m => H k.succ) j := by
      intro j
      rw [tail, tail, Finset.sum_filter, Finset.sum_filter, Fin.sum_univ_succ]
      simp [Fin.succ_lt_succ_iff]
    rw [Fin.sum_univ_succ H, e, Fin.sum_univ_succ (fun j => ‖comm (H j) (tail H j)‖), t0]
    simp only [t1]
    linarith
```

## (g) Hermitian matrices

**Task.** State the bound of (f) for Hermitian complex matrices in the operator norm.

**Solution.** Complex $n\times n$ matrices with this norm form a C*-algebra, and a Hermitian matrix is a self-adjoint element of it, so (f) applies directly. The only point that Lean asks for is completeness, which holds in finite dimension.

```lean
/-- First-order Trotter error for Hermitian matrices `H_0, ..., H_(m-1)`, in the operator norm: at
most `t²/2` times the sum over `j` of `‖[H_j, ∑_{k>j} H_k]‖`. -/
theorem trotter_error {n : Type*} [Fintype n] [DecidableEq n] {m : ℕ}
    (H : Fin m → Matrix n n ℂ) (hH : ∀ j, (H j).IsHermitian) (t : ℝ) :
    ‖evolve (∑ j, H j) t - trotterStep H t‖ ≤
      t ^ 2 / 2 * ∑ j, ‖comm (H j) (tail H j)‖ := by
  have : CompleteSpace (Matrix n n ℂ) := FiniteDimensional.complete ℂ _
  exact trotter_error_cstar H (fun j => hH j) t
```

## (h) Pairwise commutators

**Task.** For self-adjoint terms, derive from (f) the pairwise bound $\frac{t^2}{2}\sum_{j<k}\|[H_j,H_k]\|$.

**Solution.** The commutator is linear in its second entry, so $[H_j,T_j]=\sum_{k>j}[H_j,H_k]$. The triangle inequality gives $\|[H_j,T_j]\|\le\sum_{k>j}\|[H_j,H_k]\|$. Sum over $j$ and insert the result in (f). Cancellation among the commutators of one $H_j$ with its successors, which (f) retains, is lost here. For two terms the bounds coincide.

```lean
/-- For self-adjoint terms, the Trotter error is at most `t²/2` times the sum of `‖[H_j, H_k]‖` over
all pairs `j < k`. -/
theorem trotter_error_pairwise {m : ℕ} (H : Fin m → A) (hH : ∀ j, IsSelfAdjoint (H j)) (t : ℝ) :
    ‖evolve (∑ j, H j) t - trotterStep H t‖ ≤
      t ^ 2 / 2 * ∑ j, ∑ k with j < k, ‖comm (H j) (H k)‖ := by
  refine (trotter_error_cstar H hH t).trans ?_
  refine mul_le_mul_of_nonneg_left (Finset.sum_le_sum fun j _ => ?_) (by positivity)
  -- the commutator is linear in its second entry
  have e : comm (H j) (tail H j) = ∑ k with j < k, comm (H j) (H k) := by
    simp only [comm, tail, Finset.mul_sum, Finset.sum_mul, Finset.sum_sub_distrib]
  rw [e]
  exact norm_sum_le _ _
```

## (i) When the step is exact

**Task.** For self-adjoint terms, show that $S(t)=U_{\sum_j H_j}(t)$ for every $t$ if $[H_j,T_j]=0$ for all $j$.

**Solution.** The right-hand side of (f) is then zero, and an element of norm zero is zero. The terms need not commute pairwise: with the Pauli matrices $\sigma_x,\sigma_z$, the list $\sigma_x,\sigma_z,-\sigma_z$ satisfies the condition.

```lean
/-- If the terms are self-adjoint and each commutes with the sum of its successors, the Trotter step
equals the exact evolution. -/
theorem trotter_exact {m : ℕ} (H : Fin m → A) (hH : ∀ j, IsSelfAdjoint (H j))
    (hc : ∀ j, comm (H j) (tail H j) = 0) (t : ℝ) :
    evolve (∑ j, H j) t = trotterStep H t := by
  have h := trotter_error_cstar H hH t
  simp only [hc, norm_zero, Finset.sum_const_zero, mul_zero] at h
  exact sub_eq_zero.mp (norm_le_zero_iff.mp h)

end

end MultiTermTrotter
```

```lean
#print axioms MultiTermTrotter.trotter_error
#print axioms MultiTermTrotter.trotter_error_pairwise
#print axioms MultiTermTrotter.trotter_exact
```

```
'MultiTermTrotter.trotter_error' depends on axioms: [propext, Classical.choice, Quot.sound]
'MultiTermTrotter.trotter_error_pairwise' depends on axioms: [propext, Classical.choice, Quot.sound]
'MultiTermTrotter.trotter_exact' depends on axioms: [propext, Classical.choice, Quot.sound]
```

## Two Pauli terms at $t=0.1$

Take $H_0=\sigma_x$ and $H_1=\sigma_z$. Then $[\sigma_x,\sigma_z]=-2i\sigma_y$ has norm $2$, and the bound is $t^2=0.01$.

For the actual error, use
$$U_{\sigma_x+\sigma_z}(t)=\cos(\sqrt2\,t)-\frac{i\sin(\sqrt2\,t)}{\sqrt2}(\sigma_x+\sigma_z),$$
$$S(t)=\cos^2t-i\sin t\cos t\,(\sigma_x+\sigma_z)+i\sin^2t\,\sigma_y.$$
The difference is $a-ib(\sigma_x+\sigma_z)-ic\,\sigma_y$ with real coefficients
$$a=\cos(\sqrt2\,t)-\cos^2t,\qquad b=\frac{\sin(\sqrt2\,t)}{\sqrt2}-\sin t\cos t,\qquad c=\sin^2t.$$
A matrix of this form has norm $\sqrt{a^2+2b^2+c^2}$. At $t=0.1$, $a\approx-0.00002$, $b\approx0.00033$ and $c\approx0.00997$, so the error is about $0.00998$, just below the bound.

## Without Hermiticity the bound can fail

Let $t=1$ and take the non-Hermitian matrices
$$H_0=\begin{pmatrix}i&0\\0&0\end{pmatrix},\qquad H_1=\begin{pmatrix}0&1\\0&0\end{pmatrix}.$$
Here $[H_0,H_1]=iH_1$ has norm $1$, so the bound would be $\frac12$. But
$$e^{-i(H_0+H_1)}=\begin{pmatrix}e&-i(e-1)\\0&1\end{pmatrix},\qquad e^{-iH_0}e^{-iH_1}=\begin{pmatrix}e&-ie\\0&1\end{pmatrix}.$$
The difference has the single non-zero entry $i$, and hence norm $1$. What breaks down is (a): $e^{-iH_0}$ stretches vectors by up to a factor $e$, so the outer factors in (d) and (e) no longer preserve norms.
